import Mathlib

/-!
# Two algebraic steps in the Ginzburg–Landau theory of vortices

Consider parallel vortices in an infinite, homogeneous, isotropic superconductor in Ginzburg–Landau theory, with lengths in units of the penetration depth λ. The symbol mk is √2·κ, where κ = λ/ξ and ξ is the coherence length. The symbol u = 1 − f is the depression of the order-parameter modulus f below its Meissner value 1.

Take an n-vortex solution at the Bogomolny point mk = 1, whose scaled magnetic and condensation energies both equal W. Stretched by a factor s, it has the scaled trial energy 2πn − 2W + W(1/s² + mk²s²) at general mk.

The field equation for f is −∇²f + v²f − (mk²/2)f(1 − f²) = 0, where v is the magnitude of the gauge-invariant velocity. In terms of u it reads −∇²u + mk²u = S, with source S = v²f + mk²u − (mk²/2)f(1 − f²).
-/

open Real

namespace TwoAlgebraicStepsInTheGinzburg

/-- For mk > 0 and the stretch factor s = 1/√mk, the combination 1/s² + mk²s², which gives the magnetic plus condensation energy of the trial state in units of W, equals 2·mk. -/
theorem stretch_terms_at_inverse_sqrt_eq_two_mk (mk : ℝ) (hmk : 0 < mk) :
    1 / (1 / √mk) ^ 2 + mk ^ 2 * (1 / √mk) ^ 2 = 2 * mk := by
  grind

/-- For positive mk and u, with f = 1 − u, the velocity-independent part mk²u − (mk²/2)f(1 − f²) of the source in the order-parameter equation equals (mk²/2)u²(3 − u). -/
theorem condensation_source_eq_quadratic_and_cubic_terms (mk u : ℝ) (hmk : 0 < mk) (hu : 0 < u) :
    mk ^ 2 * u - mk ^ 2 / 2 * (1 - u) * (1 - (1 - u) ^ 2) = mk ^ 2 / 2 * u ^ 2 * (3 - u) := by
  ring

end TwoAlgebraicStepsInTheGinzburg
